import Mathlib

/-!
# Friction and time step for relaxing a slab by damped Verlet dynamics

A slab is relaxed by damped dynamics, with quadratic energy and mass-weighted coordinates. ts is the time step, fr the friction, and et = fr·ts/2. xo, xn, xp are a coordinate's previous, current and next values, and gr is the current energy gradient. The update is xp = xn−aV·gr+bV·(xn−xo).

With general coefficients aa, bb replacing aV, bV, a mode of squared frequency lam has the characteristic polynomial p(z) = z²−(1+bb−aa·lam)·z+bb. Its roots are the mode's amplification factors per step, and r is a trial bound on their modulus.

wl and wh are the lowest and highest nonzero frequencies, and κ = wh²/wl². Convergence is fastest for the coefficients aS = 4/(wh+wl)² and bS = rS², with asymptotic error factor per step rS = (wh−wl)/(wh+wl). yS is lam rescaled so that wl² goes to 1 and wh² to −1; sS is its value at lam = 0.
-/

open Real

namespace FrictionAndTimeStepForRelaxing

/-- With aV = ts²/(1+et) and bV = (1−et)/(1+et), the update satisfies the damped equation of motion with central differences for both acceleration and velocity. -/
theorem update_solves_central_difference_equation (xn xo gr ts fr et aV bV xp : ℝ) (hts : 0 < ts) (hfr : 0 < fr) (eet : et = fr * ts / 2)
    (eaV : aV = ts ^ 2 / (1 + et)) (ebV : bV = (1 - et) / (1 + et))
    (exp : xp = xn - aV * gr + bV * (xn - xo)) :
    (xp - 2 * xn + xo) / ts ^ 2 + fr * (xp - xo) / (2 * ts) = -gr := by
  subst exp ebV eaV eet
  field_simp
  ring

/-- The squared time step is recovered from the update coefficients as 2·aV/(1+bV). -/
theorem time_step_squared_from_update_coefficients (ts fr et aV bV : ℝ) (hts : 0 < ts) (hfr : 0 < fr) (hne : 1 + bV ≠ 0)
    (eet : et = fr * ts / 2) (eaV : aV = ts ^ 2 / (1 + et)) (ebV : bV = (1 - et) / (1 + et)) :
    2 * aV / (1 + bV) = ts ^ 2 := by
  subst ebV eaV eet
  field_simp
  ring

/-- The dimensionless damping et = fr·ts/2 is recovered from the momentum coefficient as (1−bV)/(1+bV). -/
theorem damping_from_momentum_coefficient (ts fr et bV : ℝ) (hts : 0 < ts) (hfr : 0 < fr) (hne : 1 + bV ≠ 0)
    (eet : et = fr * ts / 2) (ebV : bV = (1 - et) / (1 + et)) :
    (1 - bV) / (1 + bV) = et := by
  subst ebV eet
  field_simp
  ring

/-- For positive aa, bb and r, the characteristic polynomial of a mode satisfies p(r)/r = aa·lam − (1−r)(1−bb/r). -/
theorem characteristic_polynomial_at_positive_radius (lam aa bb r : ℝ) (haa : 0 < aa) (hbb : 0 < bb) (hr : 0 < r) :
    (r ^ 2 - (1 + bb - aa * lam) * r + bb) / r = aa * lam - (1 - r) * (1 - bb / r) := by
  field_simp
  ring

/-- For positive aa, bb and r, the characteristic polynomial of a mode satisfies p(−r)/r = (1+r)(1+bb/r) − aa·lam. -/
theorem characteristic_polynomial_at_negative_radius (lam aa bb r : ℝ) (haa : 0 < aa) (hbb : 0 < bb) (hr : 0 < r) :
    ((-r) ^ 2 - (1 + bb - aa * lam) * (-r) + bb) / r = (1 + r) * (1 + bb / r) - aa * lam := by
  field_simp
  ring

/-- The rate rS satisfies ((1+rS)/(1−rS))² = κ, the ratio of the highest to the lowest squared frequency. -/
theorem condition_number_from_rate (wl wh rS : ℝ) (hwl : 0 < wl) (hwh : 0 < wh) (hne : 1 - rS ≠ 0)
    (erS : rS = (wh - wl) / (wh + wl)) :
    ((1 + rS) / (1 - rS)) ^ 2 = wh ^ 2 / wl ^ 2 := by
  subst erS
  grind

/-- With the coefficients aS and bS, the characteristic polynomial of the softest mode is (z−rS)², so it has the double root rS. -/
theorem softest_mode_has_double_root_at_rate (z wl wh aS rS bS : ℝ) (hwl : 0 < wl) (hwh : 0 < wh) (eaS : aS = 4 / (wh + wl) ^ 2)
    (erS : rS = (wh - wl) / (wh + wl)) (ebS : bS = rS ^ 2) :
    z ^ 2 - (1 + bS - aS * wl ^ 2) * z + bS = (z - rS) ^ 2 := by
  subst ebS erS eaS
  field_simp
  ring

/-- With the coefficients aS and bS, the characteristic polynomial of the stiffest mode is (z+rS)², so it has the double root −rS. -/
theorem stiffest_mode_has_double_root_at_minus_rate (z wl wh aS rS bS : ℝ) (hwl : 0 < wl) (hwh : 0 < wh) (eaS : aS = 4 / (wh + wl) ^ 2)
    (erS : rS = (wh - wl) / (wh + wl)) (ebS : bS = rS ^ 2) :
    z ^ 2 - (1 + bS - aS * wh ^ 2) * z + bS = (z + rS) ^ 2 := by
  subst ebS erS eaS
  field_simp
  ring

/-- For steepest descent with the fixed step 2/(wh²+wl²), the factor multiplying the softest mode at each step equals (κ−1)/(κ+1). -/
theorem steepest_descent_factor_of_softest_mode (wl wh : ℝ) (hwl : 0 < wl) (hwh : 0 < wh) :
    1 - 2 * wl ^ 2 / (wh ^ 2 + wl ^ 2) = (wh ^ 2 / wl ^ 2 - 1) / (wh ^ 2 / wl ^ 2 + 1) := by
  field_simp
  ring

/-- For distinct wl and wh, the mean of rS and 1/rS equals sS = (wh²+wl²)/(wh²−wl²), the rescaled position of zero frequency. -/
theorem mean_of_rate_and_reciprocal_eq_rescaled_zero (wl wh rS sS : ℝ) (hwl : 0 < wl) (hwh : 0 < wh) (hne : wh ^ 2 - wl ^ 2 ≠ 0)
    (hne1 : rS ≠ 0) (erS : rS = (wh - wl) / (wh + wl))
    (esS : sS = (wh ^ 2 + wl ^ 2) / (wh ^ 2 - wl ^ 2)) :
    (rS + 1 / rS) / 2 = sS := by
  subst esS erS
  grind

/-- For distinct wl and wh, the coefficient 1+bS−aS·lam of the current amplitude in a mode's recurrence equals 2·rS·yS. -/
theorem recurrence_coefficient_in_rescaled_eigenvalue (lam wl wh aS rS bS yS : ℝ) (hwl : 0 < wl) (hwh : 0 < wh) (hne : wh ^ 2 - wl ^ 2 ≠ 0)
    (eaS : aS = 4 / (wh + wl) ^ 2) (erS : rS = (wh - wl) / (wh + wl)) (ebS : bS = rS ^ 2)
    (eyS : yS = (wh ^ 2 + wl ^ 2 - 2 * lam) / (wh ^ 2 - wl ^ 2)) :
    1 + bS - aS * lam = 2 * rS * yS := by
  subst eyS ebS erS eaS
  field_simp
  ring

/-- For any positive friction and time step, a mode of frequency 2/ts, so that lam = (2/ts)², satisfies aV·lam = 2(1+bV), the equation of the stability boundary. -/
theorem frequency_two_over_time_step_meets_stability_boundary (ts fr et aV bV : ℝ) (hts : 0 < ts) (hfr : 0 < fr) (eet : et = fr * ts / 2)
    (eaV : aV = ts ^ 2 / (1 + et)) (ebV : bV = (1 - et) / (1 + et)) :
    aV * (2 / ts) ^ 2 = 2 * (1 + bV) := by
  subst ebV eaV eet
  field_simp
  ring

end FrictionAndTimeStepForRelaxing
